import Mathlib

/-!
# Signal-to-noise ratio of a weak gamma line during cooling after neutron activation

A neutron-irradiated wafer cools for a time t and is then counted for a fixed duration T. A weak gamma line has count rate s·exp(−La·t) over a background rate B·exp(−Lm·t) + b. Here s and B are the initial rates of the line and the activated matrix, b is a constant background rate, and La and Lm are the decay constants of analyte and matrix. The theorems write Lm = 2·La + d and take La, d, B, b, s, t and T positive, so Lm > 2·La.

Counts are Poisson distributed, the background is known, s/b is small, and the count is short compared with both half-lives. The signal-to-noise ratio is then Q = s·√T·exp(−La·t)/√(B·exp(−Lm·t) + b), so ln Q = ln(s·√T) − La·t − ln(B·exp(−Lm·t) + b)/2. The matrix share of the background is p = B·exp(−Lm·t)/(B·exp(−Lm·t) + b).
-/

open Real

namespace SignalToNoiseRatioOfA

/-- The derivative of ln Q, the logarithm of the signal-to-noise ratio, with respect to the cooling time t is −La + Lm·p/2. -/
theorem deriv_log_signal_to_noise_wrt_cooling_time (La d B b s t T Lm p : ℝ) (hLa : 0 < La) (hd : 0 < d) (hB : 0 < B) (hb : 0 < b)
    (hs : 0 < s) (ht : 0 < t) (hT : 0 < T) (eLm : Lm = 2 * La + d)
    (ep : p = B * exp ((-Lm) * t) / (B * exp ((-Lm) * t) + b)) :
    deriv (fun t ↦ log (s * √T) - La * t - log (B * exp ((-(2 * La + d)) * t) + b) / 2) t = (-La) + Lm * p / 2 := by
  subst ep eLm
  have hder : HasDerivAt (fun t ↦ log (s * √T) - La * t - log (B * exp ((-(2 * La + d)) * t) + b) / 2) _ t :=
    (((hasDerivAt_id' _).const_mul La).const_sub (log (s * √T))).fun_sub ((((((hasDerivAt_id' _).const_mul (-(2 * La + d))).exp.const_mul B).add_const b).log (by positivity)).div_const 2)
  rw [hder.deriv]
  ring

/-- The matrix share p of the background changes with the cooling time t at the rate dp/dt = −Lm·p·(1 − p). -/
theorem deriv_matrix_share_wrt_cooling_time (La d B b t Lm p : ℝ) (hLa : 0 < La) (hd : 0 < d) (hB : 0 < B) (hb : 0 < b) (ht : 0 < t)
    (eLm : Lm = 2 * La + d) (ep : p = B * exp ((-Lm) * t) / (B * exp ((-Lm) * t) + b)) :
    deriv (fun t ↦ B * exp ((-(2 * La + d)) * t) / (B * exp ((-(2 * La + d)) * t) + b)) t = (-Lm) * p * (1 - p) := by
  subst ep eLm
  have hder : HasDerivAt (fun t ↦ B * exp ((-(2 * La + d)) * t) / (B * exp ((-(2 * La + d)) * t) + b)) _ t :=
    (((hasDerivAt_id' _).const_mul (-(2 * La + d))).exp.const_mul B).fun_div ((((hasDerivAt_id' _).const_mul (-(2 * La + d))).exp.const_mul B).add_const b) (by positivity)
  rw [hder.deriv]
  field_simp
  ring

end SignalToNoiseRatioOfA
